import Mathlib

/-!
# SRAM sense-enable time: variance share and sensitivities

An SRAM cell draws a constant current I from a bitline of capacitance Cq while the other bitline stays at the precharge voltage. A read at time t is correct if the margin I·t/Cq − V is positive, V being the sense amplifier's offset voltage. I and V are independent Gaussians: I has mean Mq and standard deviation Sq; V has mean zero and standard deviation Wq. The margin's variance is therefore (Sq·t/Cq)² + Wq².

A yield of Zq sigma means a misread probability of at most Φ(−Zq), where Φ is the standard normal distribution function. For Mq > Zq·Sq, the earliest sense-enable time reaching this yield is Tsym = Cq·Zq·Wq/√(Mq² − Zq²·Sq²); the theorems take this formula as a hypothesis. Xsym = Zq·Sq/Mq is the relative current spread multiplied by Zq. The parameters Mq, Sq, Zq, Cq and Wq are positive.
-/

open Real

namespace SramSenseEnableTimeVarianceShare

/-- At the sense-enable time Tsym, the spread of the cell current contributes the fraction Xsym² of the read margin's variance. -/
theorem cell_share_of_margin_variance_at_sense_time (Mq Sq Zq Cq Wq Tsym Xsym : ℝ) (hMq : 0 < Mq) (hSq : 0 < Sq) (hZq : 0 < Zq)
    (hCq : 0 < Cq) (hWq : 0 < Wq) (hne : √(Mq ^ 2 - Zq ^ 2 * Sq ^ 2) ≠ 0)
    (hne1 : (Sq * Tsym / Cq) ^ 2 + Wq ^ 2 ≠ 0)
    (eTsym : Tsym = Cq * Zq * Wq / √(Mq ^ 2 - Zq ^ 2 * Sq ^ 2)) (eXsym : Xsym = Zq * Sq / Mq) :
    (Sq * Tsym / Cq) ^ 2 / ((Sq * Tsym / Cq) ^ 2 + Wq ^ 2) = Xsym ^ 2 := by
  subst eXsym eTsym
  grind

/-- With the other parameters fixed, the logarithmic sensitivity of the sense-enable time to the bitline capacitance, (Cq/Tsym)·∂Tsym/∂Cq, equals 1. -/
theorem sense_time_log_sensitivity_to_capacitance_eq_one (Mq Sq Zq Cq Wq Tsym : ℝ) (hMq : 0 < Mq) (hSq : 0 < Sq) (hZq : 0 < Zq) (hCq : 0 < Cq)
    (hWq : 0 < Wq) (hne : √(Mq ^ 2 - Zq ^ 2 * Sq ^ 2) ≠ 0) (hne1 : Tsym ≠ 0)
    (eTsym : Tsym = Cq * Zq * Wq / √(Mq ^ 2 - Zq ^ 2 * Sq ^ 2)) :
    Cq * deriv (fun Cq ↦ Cq * Zq * Wq / √(Mq ^ 2 - Zq ^ 2 * Sq ^ 2)) Cq / Tsym = 1 := by
  subst eTsym
  have hder : HasDerivAt (fun Cq ↦ Cq * Zq * Wq / √(Mq ^ 2 - Zq ^ 2 * Sq ^ 2)) _ Cq :=
    (((hasDerivAt_id' _).mul_const Zq).mul_const Wq).div_const (√(Mq ^ 2 - Zq ^ 2 * Sq ^ 2))
  rw [hder.deriv]
  field_simp

/-- With the other parameters fixed, the logarithmic sensitivity of the sense-enable time to the standard deviation of the amplifier offset, (Wq/Tsym)·∂Tsym/∂Wq, equals 1. -/
theorem sense_time_log_sensitivity_to_offset_spread_eq_one (Mq Sq Zq Cq Wq Tsym : ℝ) (hMq : 0 < Mq) (hSq : 0 < Sq) (hZq : 0 < Zq) (hCq : 0 < Cq)
    (hWq : 0 < Wq) (hne : √(Mq ^ 2 - Zq ^ 2 * Sq ^ 2) ≠ 0) (hne1 : Tsym ≠ 0)
    (eTsym : Tsym = Cq * Zq * Wq / √(Mq ^ 2 - Zq ^ 2 * Sq ^ 2)) :
    Wq * deriv (fun Wq ↦ Cq * Zq * Wq / √(Mq ^ 2 - Zq ^ 2 * Sq ^ 2)) Wq / Tsym = 1 := by
  subst eTsym
  have hder : HasDerivAt (fun Wq ↦ Cq * Zq * Wq / √(Mq ^ 2 - Zq ^ 2 * Sq ^ 2)) _ Wq :=
    ((hasDerivAt_id' _).const_mul (Cq * Zq)).div_const (√(Mq ^ 2 - Zq ^ 2 * Sq ^ 2))
  rw [hder.deriv]
  field_simp

end SramSenseEnableTimeVarianceShare
